import Mathlib

/-!
# The transposition character ratio for N identical spin-1/2 particles

The spin states of N identical spin-1/2 particles with total spin I transform under permutations as the two-row representation [N−k, k] of the symmetric group, where k = N/2 − I. Let r be the character of a transposition divided by the dimension of this representation. The formula r = 1 − 2k(N+1−k)/(N(N−1)), which follows from the Frobenius character formula, is taken as given. The sum of all pair exchanges acts on the representation as the constant C = N(N−1)r/2.

The theorems are algebraic identities in real variables. Here z is the particle number N, positive and different from 1, and q is the total spin I, assumed positive where it appears, so z/2 − q is k. By hypothesis, rI is 1/2 + (2I(I+1) − 3N/2)/(N(N−1)), the spin form of r, and CI is N(N−4)/4 + I(I+1), the spin form of C.
-/

open Real

namespace TheTranspositionCharacterRatioForN

/-- For total spin I > 0 and k = N/2 − I, the ratio 1 − 2k(N+1−k)/(N(N−1)) equals 1/2 + (2I(I+1) − 3N/2)/(N(N−1)). -/
theorem transposition_ratio_in_terms_of_total_spin (z q rI : ℝ) (hz : 0 < z) (hq : 0 < q) (hne : z * (z - 1) ≠ 0)
    (erI : rI = 1 / 2 + (2 * q * (q + 1) - 3 * z / 2) / (z * (z - 1))) :
    1 - 2 * (z / 2 - q) * (z + 1 - (z / 2 - q)) / (z * (z - 1)) = rI := by
  subst erI
  grind

/-- For total spin I > 0, the number of pairs N(N−1)/2 times the ratio r = 1/2 + (2I(I+1) − 3N/2)/(N(N−1)) equals N(N−4)/4 + I(I+1). -/
theorem exchange_sum_constant_in_terms_of_total_spin (z q CI rI : ℝ) (hz : 0 < z) (hq : 0 < q) (hne : z * (z - 1) ≠ 0)
    (eCI : CI = z * (z - 4) / 4 + q * (q + 1))
    (erI : rI = 1 / 2 + (2 * q * (q + 1) - 3 * z / 2) / (z * (z - 1))) :
    z * (z - 1) * rI / 2 = CI := by
  subst erI eCI
  grind

/-- For two rows of equal length, k = N/2, the ratio 1 − 2k(N+1−k)/(N(N−1)) equals 1/2 − 3/(2(N−1)). -/
theorem transposition_ratio_for_two_equal_rows (z : ℝ) (hz : 0 < z) (hne : z * (z - 1) ≠ 0) (hne1 : 2 * (z - 1) ≠ 0) :
    1 - 2 * (z / 2) * (z + 1 - z / 2) / (z * (z - 1)) = 1 / 2 - 3 / (2 * (z - 1)) := by
  grind

end TheTranspositionCharacterRatioForN
